import Mathlib

/-!
# Surface X-ray diffraction: two steps towards the Lorentz factor of a rocking scan

Monochromatic X-rays of wavenumber kk scatter elastically from a flat crystal surface. The z-axis is the outward surface normal, y points along the incident beam's projection on the surface, and x completes a right-handed frame. The angles, in radians, are b (incident beam to surface), ga (scattered beam to surface) and de (between the beams' projections on the surface, from y towards x). The scattering vector has components Qx = kk cos(ga) sin(de), Qy = kk (cos(ga) cos(de) − cos(b)) and Qz = kk (sin(ga) + sin(b)). The Ewald sphere's unit normal is the scattered beam's direction, (cos(ga) sin(de), cos(ga) cos(de), sin(ga)). In a rocking scan the sample turns counterclockwise about z, so a reciprocal-space point fixed to the crystal moves with velocity (−Qy, Qx, 0) per unit angular speed. The Lorentz factor is L = 1/(sin(de) cos(b) cos(ga)).
-/

open Real

namespace SurfaceXRayDiffractionTwoSteps

/-- At fixed wavenumber and incidence angle, the derivative of the normal component Qz = kk (sin(ga) + sin(b)) of the scattering vector with respect to the exit angle ga is kk cos(ga). -/
theorem deriv_normal_scattering_vector_wrt_exit_angle (kk b ga : ℝ) (hkk : 0 < kk) (hb : 0 < b) (hga : 0 < ga) :
    deriv (fun ga ↦ kk * (sin ga + sin b)) ga = kk * cos ga := by
  have hder : HasDerivAt (fun ga ↦ kk * (sin ga + sin b)) _ ga :=
    ((hasDerivAt_id' _).sin.add_const (sin b)).const_mul kk
  rw [hder.deriv]
  ring

/-- For a point on the Ewald sphere that turns with the crystal, the velocity per unit angular speed, (−Qy, Qx, 0), has the component kk sin(de) cos(b) cos(ga) along the sphere's normal. -/
theorem velocity_component_normal_to_ewald_sphere (kk b ga de Qx Qy : ℝ) (hkk : 0 < kk) (hb : 0 < b) (hga : 0 < ga) (hde : 0 < de)
    (eQx : Qx = kk * cos ga * sin de) (eQy : Qy = kk * (cos ga * cos de - cos b)) :
    (-Qy) * cos ga * sin de + Qx * cos ga * cos de = kk * sin de * cos b * cos ga := by
  subst eQy eQx
  ring

end SurfaceXRayDiffractionTwoSteps
